import Mathlib

/-!
# Oxide coverage of a sputtered hafnium target

A hafnium target is sputtered in Ar/O₂ under constant fluxes. Each site is bare or covered by one HfO₂ unit; molecules stick only on bare sites, and ions remove whole units. Fl is the O₂ molecule flux, al the sticking probability, jj the ion flux, Yy the oxygen atoms removed per ion from fully covered surface, nn the sites per area. The covering rate is a = al·Fl/nn, the clearing rate b = jj·Yy/(2·nn). Pt and q are a site's coverage probability at time t; Pini is the initial coverage. For a compound with z reactive atoms per metal atom, uptake is assumed proportional to the bare fraction, removal to the covered fraction; tht is the coverage at t, thg its steady value, taug the relaxation time. Maxwellian oxygen with partial pressure pp, molecular mass mm and thermal energy kT gives Fl = pp/√(2π·mm·kT).
-/

open Real

namespace OxideCoverageOfASputteredHafnium

/-- The coverage probability P(t) = a/(a + b) + (Pini − a/(a + b))·exp(−(a + b)·t) satisfies the two-state rate equation dP/dt = a·(1 − P) − b·P for t > 0. -/
theorem exponential_relaxation_solves_site_rate_equation (a b t Pini Pt : ℝ) (ha : 0 < a) (hb : 0 < b) (ht : 0 < t) (hPini : 0 < Pini)
    (ePt : Pt = a / (a + b) + (Pini - a / (a + b)) * exp ((-(a + b)) * t)) :
    deriv (fun t ↦ a / (a + b) + (Pini - a / (a + b)) * exp ((-(a + b)) * t)) t = a * (1 - Pt) - b * Pt := by
  subst ePt
  have hder : HasDerivAt (fun t ↦ a / (a + b) + (Pini - a / (a + b)) * exp ((-(a + b)) * t)) _ t :=
    (((hasDerivAt_id' _).const_mul (-(a + b))).exp.const_mul (Pini - a / (a + b))).const_add (a / (a + b))
  rw [hder.deriv]
  field_simp
  ring

/-- At t = 0 the exponentially relaxing coverage probability of a site equals Pini. -/
theorem site_solution_takes_initial_value (a b Pini : ℝ) (ha : 0 < a) (hb : 0 < b) (hPini : 0 < Pini) :
    a / (a + b) + (Pini - a / (a + b)) * exp ((-(a + b)) * 0) = Pini := by
  norm_num

/-- The coverage tht that relaxes exponentially from Pini to thg = 2·al·Fl/(2·al·Fl + jj·Yy) with time constant taug = z·nn/(2·al·Fl + jj·Yy) satisfies the atom balance z·nn·d(tht)/dt = 2·al·Fl·(1 − tht) − jj·Yy·tht for t > 0. -/
theorem exponential_relaxation_solves_atom_balance (t al Fl jj Yy nn z Pini taug thg tht : ℝ) (ht : 0 < t) (hal : 0 < al) (hFl : 0 < Fl)
    (hjj : 0 < jj) (hYy : 0 < Yy) (hnn : 0 < nn) (hz : 0 < z) (hPini : 0 < Pini)
    (etaug : taug = z * nn / (2 * al * Fl + jj * Yy))
    (ethg : thg = 2 * al * Fl / (2 * al * Fl + jj * Yy))
    (etht : tht = thg + (Pini - thg) * exp ((-t) / taug)) :
    z * nn * deriv (fun t ↦ 2 * al * Fl / (2 * al * Fl + jj * Yy) + (Pini - 2 * al * Fl / (2 * al * Fl + jj * Yy)) * exp ((-t) / (z * nn / (2 * al * Fl + jj * Yy)))) t = 2 * al * Fl * (1 - tht) - jj * Yy * tht := by
  subst etht ethg etaug
  have hder : HasDerivAt (fun t ↦ 2 * al * Fl / (2 * al * Fl + jj * Yy) + (Pini - 2 * al * Fl / (2 * al * Fl + jj * Yy)) * exp ((-t) / (z * nn / (2 * al * Fl + jj * Yy)))) _ t :=
    (((hasDerivAt_id' _).fun_neg.div_const (z * nn / (2 * al * Fl + jj * Yy))).exp.const_mul (Pini - 2 * al * Fl / (2 * al * Fl + jj * Yy))).const_add (2 * al * Fl / (2 * al * Fl + jj * Yy))
  rw [hder.deriv]
  field_simp
  ring

/-- The net covering rate a·(1 − q) − b·q of a single site, multiplied by 2·nn, equals the oxygen uptake 2·al·Fl·(1 − q) minus the removal jj·Yy·q of the atom balance. -/
theorem scaled_site_rate_equals_net_oxygen_uptake (al Fl jj Yy nn q : ℝ) (hal : 0 < al) (hFl : 0 < Fl) (hjj : 0 < jj) (hYy : 0 < Yy)
    (hnn : 0 < nn) (hq : 0 < q) :
    2 * nn * (al * Fl / nn * (1 - q) - jj * Yy / (2 * nn) * q) = 2 * al * Fl * (1 - q) - jj * Yy * q := by
  field_simp

/-- The single-site relaxation time 1/(a + b) equals 2·nn/(2·al·Fl + jj·Yy), the relaxation time of the atom balance for z = 2. -/
theorem site_relaxation_time_matches_dioxide_balance (al Fl jj Yy nn : ℝ) (hal : 0 < al) (hFl : 0 < Fl) (hjj : 0 < jj) (hYy : 0 < Yy)
    (hnn : 0 < nn) :
    1 / (al * Fl / nn + jj * Yy / (2 * nn)) = 2 * nn / (2 * al * Fl + jj * Yy) := by
  field_simp

/-- With the Maxwellian flux Fl = pp/√(2π·mm·kT), the steady coverage 2·al·Fl/(2·al·Fl + jj·Yy) equals pp/(pp + p½), where p½ = jj·Yy·√(2π·mm·kT)/(2·al) is the pressure of half coverage. -/
theorem steady_coverage_in_terms_of_oxygen_pressure (al jj Yy mm kT pp : ℝ) (hal : 0 < al) (hjj : 0 < jj) (hYy : 0 < Yy) (hmm : 0 < mm)
    (hkT : 0 < kT) (hpp : 0 < pp) :
    2 * al * (pp / √(2 * π * mm * kT)) / (2 * al * (pp / √(2 * π * mm * kT)) + jj * Yy) = pp / (pp + jj * Yy * √(2 * π * mm * kT) / (2 * al)) := by
  field_simp

end OxideCoverageOfASputteredHafnium
